import Mathlib

/-!
# Ni₃Sn₄ growth under a sinusoidal temperature cycle: the Arrhenius exponent and the growth ratio

A planar Ni₃Sn₄ layer of thickness x grows between nickel and solid tin by dx/dt = k/x, with k(T) = k₀ exp[(Q/R)(1/T₀ − 1/T)]. Here Q is the constant activation energy and R the gas constant. The temperature cycles as T = T₀ + a sin θ, with phase θ.

In the theorems, qv is Q/R, Tv is the mean temperature T₀, av is the amplitude a, and sv is sin θ, assumed positive (the hot half of the cycle). The dimensionless y is Qa/(RT₀²), and ev is a/T₀. The thickness v0 is the initial one, vh that after a hold at T₀, and vc that after cycling for the same time. Over whole cycles, the growth ratio (vc² − v0²)/(vh² − v0²) is the cycle-averaged growth constant divided by k₀.
-/

open Real

namespace NiSnGrowthUnderASinusoidal

/-- In the hot half of the cycle, the Arrhenius exponent (Q/R)(1/T₀ − 1/T) at T = T₀ + a sin θ equals Qa/(RT₀²) times sin θ/(1 + (a/T₀) sin θ). -/
theorem arrhenius_exponent_in_dimensionless_form (qv Tv av sv : ℝ) (hqv : 0 < qv) (hTv : 0 < Tv) (hav : 0 < av) (hsv : 0 < sv) :
    qv / Tv - qv / (Tv + av * sv) = qv * av / Tv ^ 2 * sv / (1 + av / Tv * sv) := by
  field_simp
  ring

/-- In the hot half of the cycle, the Arrhenius exponent y sin θ/(1 + ev sin θ) equals the linear part y sin θ minus the remainder y·ev·sin²θ/(1 + ev sin θ). -/
theorem arrhenius_exponent_eq_linear_part_sub_remainder (sv y ev : ℝ) (hsv : 0 < sv) (hy : 0 < y) (hev : 0 < ev) :
    y * sv / (1 + ev * sv) = y * sv - y * ev * sv ^ 2 / (1 + ev * sv) := by
  field_simp
  ring

/-- At fixed initial and held thicknesses, and with both increments of squared thickness nonzero, the derivative of the logarithm of the growth ratio with respect to the cycled thickness vc is 2vc/(vc² − v0²). -/
theorem deriv_log_growth_ratio_wrt_cycled_thickness (v0 vh vc : ℝ) (hv0 : 0 < v0) (hvh : 0 < vh) (hvc : 0 < vc) (hne : vh ^ 2 - v0 ^ 2 ≠ 0)
    (hne1 : vc ^ 2 - v0 ^ 2 ≠ 0) :
    deriv (fun vc ↦ log ((vc ^ 2 - v0 ^ 2) / (vh ^ 2 - v0 ^ 2))) vc = 2 * vc / (vc ^ 2 - v0 ^ 2) := by
  have hder : HasDerivAt (fun vc ↦ log ((vc ^ 2 - v0 ^ 2) / (vh ^ 2 - v0 ^ 2))) _ vc :=
    ((((hasDerivAt_id' _).fun_pow 2).sub_const (v0 ^ 2)).div_const (vh ^ 2 - v0 ^ 2)).log (by positivity)
  rw [hder.deriv]
  field_simp
  ring

/-- At fixed y and a fixed phase in the hot half of the cycle, the derivative of the Arrhenius factor k/k₀ = exp[y sin θ/(1 + ev sin θ)] with respect to the relative amplitude ev, taken at ev = 0, is −y sin²θ exp(y sin θ). -/
theorem deriv_arrhenius_factor_wrt_relative_amplitude_at_zero (sv y : ℝ) (hsv : 0 < sv) (hy : 0 < y) (hne : 1 + 0 * sv ≠ 0) :
    deriv (fun ev ↦ exp (y * sv / (1 + ev * sv))) 0 = (-y) * sv ^ 2 * exp (y * sv) := by
  have hder : HasDerivAt (fun ev ↦ exp (y * sv / (1 + ev * sv))) _ 0 :=
    ((hasDerivAt_const _ (y * sv)).fun_div (((hasDerivAt_id' _).mul_const sv).const_add 1) (by positivity)).exp
  rw [hder.deriv]
  ring

end NiSnGrowthUnderASinusoidal
